import Mathlib

/-!
# Growth of a vapour bubble in superheated liquid beyond the thin-layer assumption

A spherical vapour bubble grows from zero radius in an unbounded, uniformly superheated, incompressible liquid of constant properties. The interface stays at saturation temperature, and all heat conducted there evaporates liquid. Here t is time, a the liquid's thermal diffusivity, j the Jakob number, and d the constant vapour-to-liquid density ratio. The radius is R = 2b√(at), with growth constant b. Assuming a thin cooled layer and d = 0 gives the Plesset–Zwick radius R₀ = 2√(3/π)·j·√(at). For any layer thickness, Scriven's relation holds: j = 2b²∫₀¹exp(−b²[g(y)+2·d·y]) dy, where y = 1−R/r, r is the distance from the centre, and g(y) = 1/(1−y)²−1−2y. The variable v is defined by y = v/(b+v). For d = 0, R/R₀ = 1+4/(9j) to first order in 1/j. Bounding R uses u = √(g/3) and φ, the derivative of y with respect to u.
-/

open Real

namespace GrowthOfAVapourBubbleIn

/-- For the Plesset–Zwick radius R₀, the thickness of the cooled layer, j·a/Ṙ₀, divided by R₀ equals π/(6j), independent of time. -/
theorem thin_layer_thickness_over_radius (t a j : ℝ) (ht : 0 < t) (ha : 0 < a) (hj : 0 < j)
    (hne : deriv (fun t ↦ 2 * √(3 / π) * j * √(a * t)) t * 2 * √(3 / π) * j * √(a * t) ≠ 0) :
    j * a / (deriv (fun t ↦ 2 * √(3 / π) * j * √(a * t)) t * 2 * √(3 / π) * j * √(a * t)) = π / (6 * j) := by
  have hder : HasDerivAt (fun t ↦ 2 * √(3 / π) * j * √(a * t)) _ t :=
    (((hasDerivAt_id' _).const_mul a).sqrt (by positivity)).const_mul (2 * √(3 / π) * j)
  rw [hder.deriv]
  grind

/-- The function g(y) = 1/(1−y)² − 1 − 2y in the exponent of Scriven's relation equals y²(3−2y)/(1−y)². -/
theorem scriven_exponent_factored_form (y : ℝ) (hy : 0 < y) (hne : (1 - y) ^ 2 ≠ 0) :
    1 / (1 - y) ^ 2 - 1 - 2 * y = y ^ 2 * (3 - 2 * y) / (1 - y) ^ 2 := by
  grind

/-- The derivative of g(y) + 2·d·y with respect to y is 2[1/(1−y)³ − 1 + d]. -/
theorem scriven_exponent_derivative (d y : ℝ) (hd : 0 < d) (hy : 0 < y) (hne : (1 - y) ^ 2 ≠ 0) (hne1 : (1 - y) ^ 3 ≠ 0) :
    deriv (fun y ↦ 1 / (1 - y) ^ 2 - 1 - 2 * y + 2 * d * y) y = 2 * (1 / (1 - y) ^ 3 - 1 + d) := by
  have hder : HasDerivAt (fun y ↦ 1 / (1 - y) ^ 2 - 1 - 2 * y + 2 * d * y) _ y :=
    ((((hasDerivAt_const _ 1).fun_div (((hasDerivAt_id' _).const_sub 1).fun_pow 2) hne).sub_const 1).fun_sub ((hasDerivAt_id' _).const_mul 2)).fun_add ((hasDerivAt_id' _).const_mul (2 * d))
  rw [hder.deriv]
  grind

/-- With y = v/(b+v), the quantity b²g(y) in the exponent of Scriven's relation equals v²(3b+v)/(b+v). -/
theorem scriven_exponent_after_substitution (b v : ℝ) (hb : 0 < b) (hv : 0 < v) (hne : (1 - v / (b + v)) ^ 2 ≠ 0) :
    b ^ 2 * (1 / (1 - v / (b + v)) ^ 2 - 1 - 2 * (v / (b + v))) = v ^ 2 * (3 * b + v) / (b + v) := by
  grind

/-- At fixed growth constant b, the derivative of the radial coordinate y = v/(b+v) with respect to v is b/(b+v)². -/
theorem radial_substitution_derivative (b v : ℝ) (hb : 0 < b) (hv : 0 < v) :
    deriv (fun v ↦ v / (b + v)) v = b / (b + v) ^ 2 := by
  have hder : HasDerivAt (fun v ↦ v / (b + v)) _ v :=
    (hasDerivAt_id' _).fun_div ((hasDerivAt_id' _).const_add b) (by positivity)
  rw [hder.deriv]
  ring

/-- The relative layer thickness π/(6j), multiplied by 8/(3π), equals 4/(9j), the first relative correction to the radius. -/
theorem first_correction_proportional_to_layer_thickness (j : ℝ) (hj : 0 < j) :
    8 / (3 * π) * π / (6 * j) = 4 / (9 * j) := by
  field_simp
  ring

/-- With z = y²/[3(1−y)], the expression (1−y)(1−z) + 4y(1+y)/3, a factor in the lower estimate of φ + 4u/3, equals 1 + y/3 + y². -/
theorem lower_bound_factor_simplifies (y : ℝ) (hy : 0 < y) (hne : 3 * (1 - y) ≠ 0) :
    (1 - y) * (1 - y ^ 2 / (3 * (1 - y))) + 4 * y * (1 + y) / 3 = 1 + y / 3 + y ^ 2 := by
  grind

/-- The product (1 − 2y/3)(1 + y/3 + y²)², which serves as the lower estimate of (φ + 4u/3)², equals 1 + y²(5/3 − 20y/27 + 5y²/9 − 2y³/3). -/
theorem squared_lower_bound_expansion (y : ℝ) (hy : 0 < y) :
    (1 - 2 * y / 3) * (1 + y / 3 + y ^ 2) ^ 2 = 1 + y ^ 2 * (5 / 3 - 20 * y / 27 + 5 * y ^ 2 / 9 - 2 * y ^ 3 / 3) := by
  ring

end GrowthOfAVapourBubbleIn
